import Mathlib

/-!
# Shielding correction in silicon atomic layer etching with returning chlorine

In silicon atomic layer etching, a chlorine dose covers the surface with chloride. During a time t, ions remove this layer (silicon depth d, clearing time τ) and sputter bare silicon. Residual chlorine re-covers bare area with rate constant k. Here x = t/τ, w = kτ, and q is the silicon yield per ion on bare area divided by that on covered area. The coverage th starts at 1 and obeys d(th)/dx = −th + w(1−th); th1 is its first-order coefficient in w, and Rs the remainder beyond first order. Gs is the coverage integrated from 0 to x, G0s the same without returning chlorine, and u any value of this integral. The etch per cycle is EPC = d·[q·x+(1−q)·Gs]. Subtracting a bare-silicon control run gives the synergy estimate (EPC−d·q·x)/EPC, below the true synergy by the shielding correction d·q·Gs/EPC.
-/

open Real

namespace ShieldingCorrectionInSiliconAtomicLayer

/-- The coverage th = [w + exp(−(1 + w)x)]/(1 + w) satisfies the rate equation with returning chlorine, d(th)/dx = −th + w(1 − th). -/
theorem coverage_solves_rate_equation (x w th : ℝ) (hx : 0 < x) (hw : 0 < w) (eth : th = (w + exp ((-(1 + w)) * x)) / (1 + w)) :
    deriv (fun x ↦ (w + exp ((-(1 + w)) * x)) / (1 + w)) x = (-th) + w * (1 - th) := by
  subst eth
  have hder : HasDerivAt (fun x ↦ (w + exp ((-(1 + w)) * x)) / (1 + w)) _ x :=
    (((hasDerivAt_id' _).const_mul (-(1 + w))).exp.const_add w).div_const (1 + w)
  rw [hder.deriv]
  field_simp
  ring

/-- The first-order coefficient th1 = 1 − (1 + x)exp(−x) satisfies d(th1)/dx = −th1 + 1 − exp(−x). -/
theorem first_order_coverage_solves_rate_equation (x th1 : ℝ) (hx : 0 < x) (eth1 : th1 = 1 - (1 + x) * exp (-x)) :
    deriv (fun x ↦ 1 - (1 + x) * exp (-x)) x = (-th1) + 1 - exp (-x) := by
  subst eth1
  have hder : HasDerivAt (fun x ↦ 1 - (1 + x) * exp (-x)) _ x :=
    (((hasDerivAt_id' _).const_add 1).fun_mul (hasDerivAt_id' _).fun_neg.exp).const_sub 1
  rw [hder.deriv]
  ring

/-- At fixed x, the derivative of the full coverage with respect to w at w = 0 equals th1 = 1 − (1 + x)exp(−x). -/
theorem coverage_derivative_at_zero_return_rate (x th1 : ℝ) (hx : 0 < x) (eth1 : th1 = 1 - (1 + x) * exp (-x)) :
    deriv (fun w ↦ (w + exp ((-(1 + w)) * x)) / (1 + w)) 0 = th1 := by
  subst eth1
  have hder : HasDerivAt (fun w ↦ (w + exp ((-(1 + w)) * x)) / (1 + w)) _ 0 :=
    ((hasDerivAt_id' _).fun_add (((hasDerivAt_id' _).const_add 1).fun_neg.mul_const x).exp).fun_div ((hasDerivAt_id' _).const_add 1) (by positivity)
  rw [hder.deriv]
  ring

/-- The remainder Rs = th − exp(−x) − w·th1 of the first-order expansion of the coverage satisfies d(Rs)/dx = −(1 + w)Rs − w²·th1. -/
theorem coverage_remainder_rate_equation (x w th th1 Rs : ℝ) (hx : 0 < x) (hw : 0 < w)
    (eth : th = (w + exp ((-(1 + w)) * x)) / (1 + w)) (eth1 : th1 = 1 - (1 + x) * exp (-x))
    (eRs : Rs = th - exp (-x) - w * th1) :
    deriv (fun x ↦ (w + exp ((-(1 + w)) * x)) / (1 + w) - exp (-x) - w * (1 - (1 + x) * exp (-x))) x = (-(1 + w)) * Rs - w ^ 2 * th1 := by
  subst eRs eth1 eth
  have hder : HasDerivAt (fun x ↦ (w + exp ((-(1 + w)) * x)) / (1 + w) - exp (-x) - w * (1 - (1 + x) * exp (-x))) _ x :=
    (((((hasDerivAt_id' _).const_mul (-(1 + w))).exp.const_add w).div_const (1 + w)).fun_sub (hasDerivAt_id' _).fun_neg.exp).fun_sub (((((hasDerivAt_id' _).const_add 1).fun_mul (hasDerivAt_id' _).fun_neg.exp).const_sub 1).const_mul w)
  rw [hder.deriv]
  field_simp
  ring

/-- The derivative of the first-order coefficient 1 − (1 + x)exp(−x) with respect to the scaled time x is x·exp(−x). -/
theorem first_order_coverage_time_derivative (x : ℝ) (hx : 0 < x) :
    deriv (fun x ↦ 1 - (1 + x) * exp (-x)) x = x * exp (-x) := by
  have hder : HasDerivAt (fun x ↦ 1 - (1 + x) * exp (-x)) _ x :=
    (((hasDerivAt_id' _).const_add 1).fun_mul (hasDerivAt_id' _).fun_neg.exp).const_sub 1
  rw [hder.deriv]
  ring

/-- At fixed x and q, and for nonzero etch per cycle, the derivative of the shielding correction q·u/[q·x + (1 − q)u] with respect to the integrated coverage u is q²x/[q·x + (1 − q)u]². -/
theorem shielding_correction_derivative_in_integrated_coverage (x u q : ℝ) (hx : 0 < x) (hu : 0 < u) (hq : 0 < q) (hne : q * x + (1 - q) * u ≠ 0)
    (hne1 : (q * x + (1 - q) * u) ^ 2 ≠ 0) :
    deriv (fun u ↦ q * u / (q * x + (1 - q) * u)) u = q ^ 2 * x / (q * x + (1 - q) * u) ^ 2 := by
  have hder : HasDerivAt (fun u ↦ q * u / (q * x + (1 - q) * u)) _ u :=
    ((hasDerivAt_id' _).const_mul q).fun_div (((hasDerivAt_id' _).const_mul (1 - q)).const_add (q * x)) hne
  rw [hder.deriv]
  ring

/-- The share of the etch per cycle credited to the dose alone, d·G0s/EPC, minus the synergy estimate from subtracting the control run equals [q·G0s − (1 − q)(Gs − G0s)]/[q·x + (1 − q)Gs]. -/
theorem dose_synergy_minus_subtraction_estimate (x w q G0s Gs : ℝ) (hx : 0 < x) (hw : 0 < w) (hq : 0 < q) (hne : Gs + q * (x - Gs) ≠ 0)
    (hne1 : q * x + (1 - q) * Gs ≠ 0) (eG0s : G0s = 1 - exp (-x))
    (eGs : Gs = w * x / (1 + w) + (1 - exp ((-(1 + w)) * x)) / (1 + w) ^ 2) :
    (G0s - (Gs + q * (x - Gs) - q * x)) / (Gs + q * (x - Gs)) = (q * G0s - (1 - q) * (Gs - G0s)) / (q * x + (1 - q) * Gs) := by
  subst eGs eG0s
  ring

end ShieldingCorrectionInSiliconAtomicLayer
